import Mathlib

/-!
# Screening correction to the end-point distance of a slowing electron

An electron of initial energy E₀ slows in an infinite homogeneous medium, with v = (E/E₀)² = 1 − s/R at path length s; R is the total path length. Deflections are independent, elastic and azimuthally symmetric. Screening changes the transport mean free path from the square law λ₀v to approximately λ₀v/(1 + ε ln v), with ε small. The theorems' variable is q = R/λ₀, where λ₀ is the initial transport mean free path.

The square law gives the mean-square end-point distance ⟨r²⟩ = R²/(1+q) and mean depth ⟨z⟩ = R/(1+q). To first order, screening raises ⟨r²⟩ by the fraction ε·q(q+3)/(2(q+1)²). Fitting the square law at v = v* changes either quantity by the fraction −ε·q·ln(v*)/(1+q). This reproduces the screening correction when −ln(v*) is (q+3)/(2(q+1)) for ⟨r²⟩ and 1/(q+1) for ⟨z⟩. The theorems are algebraic identities among these expressions.
-/

open Real

namespace ScreeningCorrectionToTheEndPoint

/-- For q > 0, 9/16 minus the coefficient q(q+3)/(2(q+1)²) of ε in the relative correction to ⟨r²⟩ equals (q−3)²/(16(q+1)²). -/
theorem nine_sixteenths_sub_correction_coefficient (q : ℝ) (hq : 0 < q) :
    9 / 16 - q * (q + 3) / (2 * (q + 1) ^ 2) = (q - 3) ^ 2 / (16 * (q + 1) ^ 2) := by
  field_simp
  ring

/-- For q > 0, the coefficient q(q+3)/(2(q+1)²) of ε in the relative correction to ⟨r²⟩, minus 1/2, equals (q−1)/(2(q+1)²). -/
theorem correction_coefficient_sub_one_half (q : ℝ) (hq : 0 < q) :
    q * (q + 3) / (2 * (q + 1) ^ 2) - 1 / 2 = (q - 1) / (2 * (q + 1) ^ 2) := by
  field_simp
  ring

/-- For q > 0, q/(1+q) times the difference between the values of −ln(v*) for ⟨r²⟩ and for ⟨z⟩ equals q/(2(1+q)). This is the coefficient of ε in the first-order fraction by which a square law fitted to the mean depth underestimates ⟨r²⟩. -/
theorem depth_fit_shortfall_coefficient (q : ℝ) (hq : 0 < q) :
    q / (1 + q) * ((q + 3) / (2 * (q + 1)) - 1 / (q + 1)) = q / (2 * (1 + q)) := by
  field_simp
  ring

end ScreeningCorrectionToTheEndPoint
